import Mathlib

/-!
# Periodic heating and cooling of a transistor under pulsed stress

A transistor under pulsed stress is heated at constant power during each pulse and cools during the pause that follows. Its channel region is treated as one thermal node with constant thermal resistance and heat capacity, at a temperature rise above a fixed ambient. The time constant tau is thermal resistance times heat capacity, and S is thermal resistance times the power during the pulse, which is the final rise under steady power. A pulse starts from the rise th0, and heat is the rise at time t after that start. Pulse and pause last ta and tb, with a = exp(−ta/tau) and b = exp(−tb/tau). In the periodic state, hi is the rise at the end of the pulse and lo the rise at the end of the pause.
-/

open Real

namespace PeriodicHeatingAndCoolingOfA

/-- The exponential heating curve satisfies the heat balance with the power on: tau times the time derivative of the temperature rise, plus the rise itself, equals S. -/
theorem heating_curve_satisfies_heat_balance (t tau S th0 heat : ℝ) (ht : 0 < t) (htau : 0 < tau) (hS : 0 < S) (hth0 : 0 < th0)
    (eheat : heat = S + (th0 - S) * exp ((-t) / tau)) :
    tau * deriv (fun t ↦ S + (th0 - S) * exp ((-t) / tau)) t + heat = S := by
  subst eheat
  have hder : HasDerivAt (fun t ↦ S + (th0 - S) * exp ((-t) / tau)) _ t :=
    (((hasDerivAt_id' _).fun_neg.div_const tau).exp.const_mul (th0 - S)).const_add S
  rw [hder.deriv]
  field_simp
  ring

/-- A pulse of length ta that starts from the temperature rise lo ends at the rise hi. -/
theorem pulse_heats_from_lo_to_hi (ta tb tau S a b hi lo : ℝ) (hta : 0 < ta) (htb : 0 < tb) (htau : 0 < tau) (hS : 0 < S)
    (hne : 1 - a * b ≠ 0) (ea : a = exp ((-ta) / tau)) (eb : b = exp ((-tb) / tau))
    (ehi : hi = S * (1 - a) / (1 - a * b)) (elo : lo = S * b * (1 - a) / (1 - a * b)) :
    S + (lo - S) * a = hi := by
  subst elo ehi eb ea
  grind

/-- A pause of length tb that starts from the temperature rise hi ends at the rise lo. -/
theorem pause_cools_from_hi_to_lo (ta tb tau S b a hi lo : ℝ) (hta : 0 < ta) (htb : 0 < tb) (htau : 0 < tau) (hS : 0 < S)
    (hne : 1 - a * b ≠ 0) (eb : b = exp ((-tb) / tau)) (ea : a = exp ((-ta) / tau))
    (ehi : hi = S * (1 - a) / (1 - a * b)) (elo : lo = S * b * (1 - a) / (1 - a * b)) :
    hi * b = lo := by
  subst elo ehi ea eb
  ring

end PeriodicHeatingAndCoolingOfA
